import Mathlib

/-!
# Sensitivity of the lithium-loss division to electrode slopes in a graphite/NMC532 cell

A lithium-ion cell with a graphite negative electrode and an NMC532 positive electrode loses cyclable lithium on ageing. The electrode capacities and equilibrium potential curves stay unchanged, and each potential is taken as linear over the interval through which its endpoint moves. At a fixed voltage limit, a and b are the positive magnitudes of the slopes of electrode potential against the electrode's lithium content expressed as charge: a for NMC532, b for graphite. Both electrode potentials must then shift equally, so the positive electrode bears the fraction λ = b/(a + b) of the lithium loss and the negative electrode bears 1 − λ. The theorems concern the derivatives of λ with respect to each slope, with the other held fixed.
-/

open Real

namespace SensitivityOfTheLithiumLossDivision

/-- The derivative of the positive electrode's share λ = b/(a + b) with respect to the graphite slope b, multiplied by b, equals λ(1 − λ). -/
theorem share_sensitivity_to_graphite_slope (a b : ℝ) (ha : 0 < a) (hb : 0 < b) :
    b * deriv (fun b ↦ b / (a + b)) b = b / (a + b) * (1 - b / (a + b)) := by
  have hder : HasDerivAt (fun b ↦ b / (a + b)) _ b :=
    (hasDerivAt_id' _).fun_div ((hasDerivAt_id' _).const_add a) (by positivity)
  rw [hder.deriv]
  field_simp

/-- The derivative of the positive electrode's share λ = b/(a + b) with respect to the NMC532 slope a, multiplied by a, equals −λ(1 − λ). -/
theorem share_sensitivity_to_nmc_slope (a b : ℝ) (ha : 0 < a) (hb : 0 < b) :
    a * deriv (fun a ↦ b / (a + b)) a = (-(b / (a + b))) * (1 - b / (a + b)) := by
  have hder : HasDerivAt (fun a ↦ b / (a + b)) _ a :=
    (hasDerivAt_const _ b).fun_div ((hasDerivAt_id' _).add_const b) (by positivity)
  rw [hder.deriv]
  field_simp
  ring

end SensitivityOfTheLithiumLossDivision
